import Mathlib

/-!
# Knock-in doping from an adsorbed layer under ion bombardment

A surface has N sites per unit area, each holding at most one dopant atom; c is the occupied fraction. Per unit area, gas atoms stick at rate S(1 − c), S being the sticking flux on the bare surface. Ions of flux J sputter adsorbed atoms at rate Jac and knock them into the substrate at rate Jbc, with constant yields a and b. Thermal desorption and diffusion are absent, and removed atoms never return. Hence N dc/dt = S(1 − c) − Jac − Jbc.

Y = a + b is the total yield, eta = b/Y the knock-in efficiency, xs = JY/S the reduced ion flux, cs = S/(S + JY) the steady coverage, tau = N/(S + JY) the relaxation time, and Rs = JbS/(S + JY) the steady doping rate. c0 is the initial coverage, ct the coverage at time t, and t1 the bombardment time.
-/

open Real

namespace KnockInDopingFromAnAdsorbed

/-- For constant fluxes, the coverage ct = cs + (c0 − cs) exp(−t/tau) satisfies the balance of sticking, sputtering and knock-in at every time t > 0. -/
theorem exponential_coverage_satisfies_rate_equation (S J a b N t c0 Y cs tau ct : ℝ) (hS : 0 < S) (hJ : 0 < J) (ha : 0 < a) (hb : 0 < b)
    (hN : 0 < N) (ht : 0 < t) (hc0 : 0 < c0) (eY : Y = a + b) (ecs : cs = S / (S + J * Y))
    (etau : tau = N / (S + J * Y)) (ect : ct = cs + (c0 - cs) * exp ((-t) / tau)) :
    N * deriv (fun t ↦ S / (S + J * (a + b)) + (c0 - S / (S + J * (a + b))) * exp ((-t) / (N / (S + J * (a + b))))) t = S * (1 - ct) - J * a * ct - J * b * ct := by
  subst ect etau ecs eY
  have hder : HasDerivAt (fun t ↦ S / (S + J * (a + b)) + (c0 - S / (S + J * (a + b))) * exp ((-t) / (N / (S + J * (a + b))))) _ t :=
    (((hasDerivAt_id' _).fun_neg.div_const (N / (S + J * (a + b)))).exp.const_mul (c0 - S / (S + J * (a + b)))).const_add (S / (S + J * (a + b)))
  rw [hder.deriv]
  field_simp
  ring

/-- At t = 0 the coverage cs + (c0 − cs) exp(−t/tau) equals c0. -/
theorem exponential_coverage_starts_at_initial_coverage (S J a b N c0 : ℝ) (hS : 0 < S) (hJ : 0 < J) (ha : 0 < a) (hb : 0 < b) (hN : 0 < N)
    (hc0 : 0 < c0) :
    S / (S + J * (a + b)) + (c0 - S / (S + J * (a + b))) * exp ((-0) / (N / (S + J * (a + b)))) = c0 := by
  norm_num

/-- The knock-in rate at the steady coverage, J·b·cs, equals Rs = JbS/(S + J(a + b)). -/
theorem knock_in_rate_at_steady_coverage (S J a b Rs Y cs : ℝ) (hS : 0 < S) (hJ : 0 < J) (ha : 0 < a) (hb : 0 < b)
    (eRs : Rs = J * b * S / (S + J * (a + b))) (eY : Y = a + b) (ecs : cs = S / (S + J * Y)) :
    J * b * cs = Rs := by
  subst ecs eY eRs
  ring

/-- The steady doping rate is eta·S multiplied by xs/(1 + xs), where xs is the reduced ion flux. -/
theorem steady_rate_in_terms_of_reduced_flux (S J a b Rs Y eta xs : ℝ) (hS : 0 < S) (hJ : 0 < J) (ha : 0 < a) (hb : 0 < b)
    (eRs : Rs = J * b * S / (S + J * (a + b))) (eY : Y = a + b) (eeta : eta = b / Y)
    (exs : xs = J * Y / S) :
    Rs = eta * S * xs / (1 + xs) := by
  subst exs eeta eY eRs
  field_simp

/-- The reciprocal of the steady doping rate is the sum of the reciprocals of the ion-limited rate J·b and the supply-limited rate eta·S. -/
theorem reciprocal_steady_rate_is_sum_of_ion_and_supply_terms (S J a b Rs Y eta : ℝ) (hS : 0 < S) (hJ : 0 < J) (ha : 0 < a) (hb : 0 < b)
    (eRs : Rs = J * b * S / (S + J * (a + b))) (eY : Y = a + b) (eeta : eta = b / Y) :
    1 / Rs = 1 / (J * b) + 1 / (eta * S) := by
  subst eeta eY eRs
  field_simp

/-- At the crossover ion flux J = S/Y, the steady doping rate is half of the supply-limited rate eta·S. -/
theorem steady_rate_at_crossover_is_half_supply_limited_rate (S a b Y eta : ℝ) (hS : 0 < S) (ha : 0 < a) (hb : 0 < b) (eY : Y = a + b)
    (eeta : eta = b / Y) :
    S / Y * b * S / (S + S / Y * (a + b)) = eta * S / 2 := by
  subst eeta eY
  field_simp
  ring

/-- At any positive ion flux, the steady doping rate is the fraction eta of the rate S(1 − cs) at which atoms stick. -/
theorem steady_rate_is_efficiency_times_sticking_rate (S J a b Rs Y cs eta : ℝ) (hS : 0 < S) (hJ : 0 < J) (ha : 0 < a) (hb : 0 < b)
    (eRs : Rs = J * b * S / (S + J * (a + b))) (eY : Y = a + b) (ecs : cs = S / (S + J * Y))
    (eeta : eta = b / Y) :
    Rs = eta * S * (1 - cs) := by
  subst eeta ecs eY eRs
  field_simp
  ring

/-- At the ion flux J = 9S/Y, the steady doping rate is nine tenths of the supply-limited rate eta·S. -/
theorem steady_rate_at_reduced_flux_nine (S a b Y eta : ℝ) (hS : 0 < S) (ha : 0 < a) (hb : 0 < b) (eY : Y = a + b)
    (eeta : eta = b / Y) :
    9 * S / Y * b * S / (S + 9 * S / Y * (a + b)) = 9 * eta * S / 10 := by
  subst eeta eY
  field_simp
  ring

/-- At the ion flux J = 9S/Y, the steady doping rate divided by the ion flux is b/10 atoms per ion. -/
theorem dopant_per_ion_at_reduced_flux_nine (S a b Y : ℝ) (hS : 0 < S) (ha : 0 < a) (hb : 0 < b) (eY : Y = a + b) :
    9 * S / Y * b * S / (S + 9 * S / Y * (a + b)) / (9 * S / Y) = b / 10 := by
  subst eY
  field_simp
  ring

/-- With the gas shut off (S = 0), the expression Rs·t1 + eta·N(1 − cs)(c0 − cs)(1 − exp(−t1/tau)) for the dose, the number of atoms knocked in per unit area, reduces to eta·N·c0·(1 − exp(−J·Y·t1/N)). -/
theorem dose_formula_with_gas_shut_off (J a b N t1 c0 Y eta : ℝ) (hJ : 0 < J) (ha : 0 < a) (hb : 0 < b) (hN : 0 < N)
    (ht1 : 0 < t1) (hc0 : 0 < c0) (hne : 0 + J * (a + b) ≠ 0)
    (hne1 : N / (0 + J * (a + b)) ≠ 0) (eY : Y = a + b) (eeta : eta = b / Y) :
    J * b * 0 / (0 + J * (a + b)) * t1 + b / (a + b) * N * (1 - 0 / (0 + J * (a + b))) * (c0 - 0 / (0 + J * (a + b))) * (1 - exp ((-t1) / (N / (0 + J * (a + b))))) = eta * N * c0 * (1 - exp ((-J) * Y * t1 / N)) := by
  subst eeta eY
  field_simp
  ring

/-- At fixed ion flux and yields, the logarithmic derivative of the steady doping rate with respect to the sticking flux, (S/Rs) ∂Rs/∂S, equals the fraction of empty sites 1 − cs. -/
theorem steady_rate_sensitivity_to_sticking_flux (S J a b Rs Y cs : ℝ) (hS : 0 < S) (hJ : 0 < J) (ha : 0 < a) (hb : 0 < b)
    (eRs : Rs = J * b * S / (S + J * (a + b))) (eY : Y = a + b) (ecs : cs = S / (S + J * Y)) :
    S * deriv (fun S ↦ J * b * S / (S + J * (a + b))) S / Rs = 1 - cs := by
  subst ecs eY eRs
  have hder : HasDerivAt (fun S ↦ J * b * S / (S + J * (a + b))) _ S :=
    ((hasDerivAt_id' _).const_mul (J * b)).fun_div ((hasDerivAt_id' _).add_const (J * (a + b))) (by positivity)
  rw [hder.deriv]
  field_simp

end KnockInDopingFromAnAdsorbed
